import Mathlib

/-!
# Band gaps of a weak cosine potential: energy denominators and partial fractions

A particle of mass M and energy E moves in the static potential V₀cos²(kz). With x=kz, E_R=ħ²k²/(2M), q=V₀/(4E_R) and a=E/E_R−2q, the Schrödinger equation becomes Mathieu's equation −y″+2q·cos(2x)y=ay. Each plane wave exp(imx) has the unperturbed level m² and couples to m±2 with strength q. For small q, the n-th band gap is the splitting of the degenerate pair m=±n.

This pair couples through the intermediate states m=2j−n, with j=1,…,n−1. The coupling is qⁿ/D, where D is the determinant of a minus the Mathieu operator, restricted to those states. At a=n², D is proportional to 1−q²S₂+O(q⁴), where S₂ sums 1/[16j(j+1)(n−j)(n−j−1)] over j=1,…,n−2.

In the theorems, nu is the gap index n and jj is the label j of an intermediate state. Both are treated as positive real numbers.
-/

open Real

namespace BandGapsOfAWeakCosine

/-- The unperturbed level n² of the degenerate pair minus the level (2j − n)² of the j-th intermediate state equals 4j(n − j). -/
theorem level_distance_to_intermediate_state (nu jj : ℝ) (hnu : 0 < nu) (hjj : 0 < jj) :
    nu ^ 2 - (2 * jj - nu) ^ 2 = 4 * jj * (nu - jj) := by
  ring

/-- For nonzero denominators, the reciprocal level differences 1/[n² − (n + 2)²] and 1/[n² − (n − 2)²] add up to 1/[2(n² − 1)]. For n ≥ 2 this sum is the coefficient of q² in the common shift of the pair, evaluated at a = n². -/
theorem second_order_shift_coefficient (nu : ℝ) (hnu : 0 < nu) (hne : nu ^ 2 - (nu + 2) ^ 2 ≠ 0)
    (hne1 : nu ^ 2 - (nu - 2) ^ 2 ≠ 0) (hne2 : 2 * (nu ^ 2 - 1) ≠ 0) :
    1 / (nu ^ 2 - (nu + 2) ^ 2) + 1 / (nu ^ 2 - (nu - 2) ^ 2) = 1 / (2 * (nu ^ 2 - 1)) := by
  grind

/-- For nonzero denominators, 1/[j(j + 1)(n − j)(n − j − 1)], which is 16 times the j-th term of S₂, equals 1/[nj(n − 1 − j)] − 1/[n(j + 1)(n − j)]. -/
theorem determinant_correction_summand_splits (nu jj : ℝ) (hnu : 0 < nu) (hjj : 0 < jj)
    (hne : jj * (jj + 1) * (nu - jj) * (nu - jj - 1) ≠ 0)
    (hne1 : nu * jj * (nu - 1 - jj) ≠ 0) (hne2 : nu * (jj + 1) * (nu - jj) ≠ 0) :
    1 / (jj * (jj + 1) * (nu - jj) * (nu - jj - 1)) = 1 / (nu * jj * (nu - 1 - jj)) - 1 / (nu * (jj + 1) * (nu - jj)) := by
  grind

end BandGapsOfAWeakCosine
